import Mathlib

/-!
# Temperature plateau in an adiabatic copper oxide bed taking up phosphine

Phosphine in hydrogen (treated as inert) flows through an adiabatic copper oxide bed, initially at feed temperature, and reacts completely in a sharp front that exhausts the solid. Gas and solid share one local temperature; heat capacities and reaction enthalpy are constant; axial conduction and storage in the gas are neglected.

Here us is the superficial velocity, cs the inlet phosphine concentration, gs the heat capacity per gas volume, Bs and qs the heat capacity and phosphine uptake per bed volume, and hs the heat released per mole of phosphine. The thermal front moves at us·gs/Bs and the reaction front at us·cs/qs; rs = gs·qs/(Bs·cs) is the first speed divided by the second.

The heat balance, taken as given, yields fs = us·cs·hs/(Bs·(us·gs/Bs − us·cs/qs)). This is the temperature rise of the plateau between the fronts when the thermal front leads, and minus that rise when the reaction front leads.
-/

open Real

namespace TemperaturePlateauInAnAdiabaticCopper

/-- For unequal front speeds, the superficial velocity cancels from the signed plateau rise, leaving fs = cs·hs/(gs − Bs·cs/qs). -/
theorem plateau_rise_with_velocity_cancelled (us cs Bs qs gs hs fs : ℝ) (hus : 0 < us) (hcs : 0 < cs) (hBs : 0 < Bs) (hqs : 0 < qs)
    (hgs : 0 < gs) (hhs : 0 < hs) (hne : Bs * (us * gs / Bs - us * cs / qs) ≠ 0)
    (hne1 : gs - Bs * cs / qs ≠ 0)
    (efs : fs = us * cs * hs / (Bs * (us * gs / Bs - us * cs / qs))) :
    fs = cs * hs / (gs - Bs * cs / qs) := by
  subst efs
  field_simp

/-- For unequal front speeds, the derivative of the signed plateau rise with respect to the superficial velocity is zero. -/
theorem plateau_rise_velocity_derivative_eq_zero (us cs Bs qs gs hs : ℝ) (hus : 0 < us) (hcs : 0 < cs) (hBs : 0 < Bs) (hqs : 0 < qs)
    (hgs : 0 < gs) (hhs : 0 < hs) (hne : Bs * (us * gs / Bs - us * cs / qs) ≠ 0) :
    deriv (fun us ↦ us * cs * hs / (Bs * (us * gs / Bs - us * cs / qs))) us = 0 := by
  have hder : HasDerivAt (fun us ↦ us * cs * hs / (Bs * (us * gs / Bs - us * cs / qs))) _ us :=
    (((hasDerivAt_id' _).mul_const cs).mul_const hs).fun_div (((((hasDerivAt_id' _).mul_const gs).div_const Bs).fun_sub (((hasDerivAt_id' _).mul_const cs).div_const qs)).const_mul Bs) hne
  rw [hder.deriv]
  ring

/-- For unequal front speeds, the logarithmic sensitivity of the plateau rise to the bed's heat capacity, (Bs/fs)·∂fs/∂Bs, equals 1/(rs − 1). -/
theorem plateau_rise_log_sensitivity_to_bed_heat_capacity (us cs Bs qs gs hs fs rs : ℝ) (hus : 0 < us) (hcs : 0 < cs) (hBs : 0 < Bs) (hqs : 0 < qs)
    (hgs : 0 < gs) (hhs : 0 < hs) (hne : Bs * (us * gs / Bs - us * cs / qs) ≠ 0)
    (hne1 : fs ≠ 0) (hne2 : rs - 1 ≠ 0)
    (efs : fs = us * cs * hs / (Bs * (us * gs / Bs - us * cs / qs)))
    (ers : rs = gs * qs / (Bs * cs)) :
    Bs * deriv (fun Bs ↦ us * cs * hs / (Bs * (us * gs / Bs - us * cs / qs))) Bs / fs = 1 / (rs - 1) := by
  subst ers efs
  have hder : HasDerivAt (fun Bs ↦ us * cs * hs / (Bs * (us * gs / Bs - us * cs / qs))) _ Bs :=
    (hasDerivAt_const _ (us * cs * hs)).fun_div ((hasDerivAt_id' _).fun_mul (((hasDerivAt_const _ (us * gs)).fun_div (hasDerivAt_id' _) (by positivity)).sub_const (us * cs / qs))) hne
  rw [hder.deriv]
  field_simp
  ring

/-- For unequal front speeds, the logarithmic sensitivity of the plateau rise to the bed's phosphine uptake capacity, (qs/fs)·∂fs/∂qs, equals −1/(rs − 1). -/
theorem plateau_rise_log_sensitivity_to_uptake_capacity (us cs Bs qs gs hs fs rs : ℝ) (hus : 0 < us) (hcs : 0 < cs) (hBs : 0 < Bs) (hqs : 0 < qs)
    (hgs : 0 < gs) (hhs : 0 < hs) (hne : Bs * (us * gs / Bs - us * cs / qs) ≠ 0)
    (hne1 : fs ≠ 0) (hne2 : rs - 1 ≠ 0)
    (efs : fs = us * cs * hs / (Bs * (us * gs / Bs - us * cs / qs)))
    (ers : rs = gs * qs / (Bs * cs)) :
    qs * deriv (fun qs ↦ us * cs * hs / (Bs * (us * gs / Bs - us * cs / qs))) qs / fs = (-1) / (rs - 1) := by
  subst ers efs
  have hder : HasDerivAt (fun qs ↦ us * cs * hs / (Bs * (us * gs / Bs - us * cs / qs))) _ qs :=
    (hasDerivAt_const _ (us * cs * hs)).fun_div ((((hasDerivAt_const _ (us * cs)).fun_div (hasDerivAt_id' _) (by positivity)).const_sub (us * gs / Bs)).const_mul Bs) hne
  rw [hder.deriv]
  field_simp
  ring

end TemperaturePlateauInAnAdiabaticCopper
